import Mathlib

/-!
# Dark silicon: gate delay and switching power of a chip shrunk at fixed voltage

All lengths in a chip shrink by the factor s at fixed die area, supply voltage v and threshold voltage vt. Only switching power counts. The reference chip has n equal nodes of capacitance cl, clock frequency f and fixed activity al (mean charge–discharge cycles per node and clock period). Each cycle dissipates cl·v². The scaled chip is taken to have n·s² nodes, node capacitance cl/s and clock frequency f·s. The full-chip switching powers of the reference and scaled chips are pw and pws.

The gate delay, tau in the reference chip, is the node charge cl·v divided by the transistor current (ep/tox)·wd·(v − vt)·vs. Here ep and tox are the gate insulator's permittivity and thickness, wd is the channel width and vs the saturated carrier velocity. Shrinking divides tox and wd by s and leaves ep and vs unchanged.
-/

open Real

namespace DarkSiliconGateDelayAndSwitching

/-- In the saturated-velocity drive model at fixed voltages, dividing the node capacitance, insulator thickness and channel width by s turns the gate delay tau into tau/s. -/
theorem gate_delay_falls_by_shrink_factor (s v cl ep tox wd vt vs tau : ℝ) (hs : 0 < s) (hv : 0 < v) (hcl : 0 < cl) (hep : 0 < ep)
    (htox : 0 < tox) (hwd : 0 < wd) (hvt : 0 < vt) (hvs : 0 < vs)
    (hne : ep / tox * wd * (v - vt) * vs ≠ 0)
    (hne1 : ep / (tox / s) * (wd / s) * (v - vt) * vs ≠ 0)
    (etau : tau = cl * v / (ep / tox * wd * (v - vt) * vs)) :
    cl / s * v / (ep / (tox / s) * (wd / s) * (v - vt) * vs) = tau / s := by
  subst etau
  field_simp

/-- With s² times as many nodes, the node capacitance divided by s and the clock raised by s, the full-chip switching power at fixed voltage and activity is s² times the reference power. -/
theorem full_chip_power_grows_as_shrink_factor_squared (s v cl al n f pw pws : ℝ) (hs : 0 < s) (hv : 0 < v) (hcl : 0 < cl) (hal : 0 < al)
    (hn : 0 < n) (hf : 0 < f) (epw : pw = al * n * cl * v ^ 2 * f)
    (epws : pws = al * (n * s ^ 2) * (cl / s) * v ^ 2 * (f * s)) :
    pws = s ^ 2 * pw := by
  subst epws epw
  field_simp

/-- The shrink factor s times the derivative with respect to s of the logarithm of the scaled full-chip switching power equals 2. -/
theorem full_chip_power_log_log_slope_eq_two (s v cl al n f : ℝ) (hs : 0 < s) (hv : 0 < v) (hcl : 0 < cl) (hal : 0 < al) (hn : 0 < n)
    (hf : 0 < f) :
    s * deriv (fun s ↦ log (al * (n * s ^ 2) * (cl / s) * v ^ 2 * (f * s))) s = 2 := by
  have hder : HasDerivAt (fun s ↦ log (al * (n * s ^ 2) * (cl / s) * v ^ 2 * (f * s))) _ s :=
    (((((((hasDerivAt_id' _).fun_pow 2).const_mul n).const_mul al).fun_mul ((hasDerivAt_const _ cl).fun_div (hasDerivAt_id' _) (by positivity))).mul_const (v ^ 2)).fun_mul ((hasDerivAt_id' _).const_mul f)).log (by positivity)
  rw [hder.deriv]
  field_simp
  ring

end DarkSiliconGateDelayAndSwitching
